import Mathlib

/-!
# Product identities for heat conduction with a source that grows with temperature

A package conducts heat linearly and is cooled linearly to one ambient. Its source density is q₀(1 + βθ), where θ is the steady temperature rise, assumed positive, q₀ ≥ 0 the programmed source density and β ≥ 0 the feedback coefficient. To show that the quadratic form of the steady heat equation is positive, a trial field is written u = θw and its conduction terms are rearranged. The theorems concern this rearrangement.

For a lumped thermal link, T1 and T2 are the rises θ at its two ends, and w1 and w2 the values of w there. The link's conductance is omitted as a common factor. For continuous conduction, z is a dimensionless position in one dimension, derivatives are with respect to z, and the conductivity is omitted likewise. The functions θ = 2 + exp(−z) and w = sin z are only an example.
-/

open Real

namespace ProductIdentitiesForHeatConductionWith

/-- For positive T1, T2, w1 and w2, the squared difference of the trial field across a thermal link, (T1·w1 − T2·w2)², equals the difference of θ times the difference of θw², plus T1·T2·(w1 − w2)². -/
theorem link_squared_difference_decomposition (T1 T2 w1 w2 : ℝ) (hT1 : 0 < T1) (hT2 : 0 < T2) (hw1 : 0 < w1) (hw2 : 0 < w2) :
    (T1 * w1 - T2 * w2) ^ 2 = (T1 - T2) * (T1 * w1 ^ 2 - T2 * w2 ^ 2) + T1 * T2 * (w1 - w2) ^ 2 := by
  ring

/-- For the particular functions θ = 2 + exp(−z) and w = sin z at z > 0, the squared gradient of the trial field θw satisfies ((θw)′)² = θ′·(θw²)′ + θ²·(w′)². -/
theorem squared_gradient_decomposition_for_example_profile (z : ℝ) (hz : 0 < z) :
    (deriv (fun z ↦ (2 + exp (-z)) * sin z) z) ^ 2 = deriv (fun z ↦ 2 + exp (-z)) z * deriv (fun z ↦ (2 + exp (-z)) * (sin z) ^ 2) z + (2 + exp (-z)) ^ 2 * (deriv (fun z ↦ sin z) z) ^ 2 := by
  have hder1 : HasDerivAt (fun z ↦ (2 + exp (-z)) * sin z) _ z :=
    ((hasDerivAt_id' _).fun_neg.exp.const_add 2).fun_mul (hasDerivAt_id' _).sin
  have hder2 : HasDerivAt (fun z ↦ 2 + exp (-z)) _ z :=
    (hasDerivAt_id' _).fun_neg.exp.const_add 2
  have hder3 : HasDerivAt (fun z ↦ (2 + exp (-z)) * (sin z) ^ 2) _ z :=
    ((hasDerivAt_id' _).fun_neg.exp.const_add 2).fun_mul ((hasDerivAt_id' _).sin.fun_pow 2)
  have hder4 : HasDerivAt (fun z ↦ sin z) _ z :=
    (hasDerivAt_id' _).sin
  rw [hder1.deriv, hder2.deriv, hder3.deriv, hder4.deriv]
  ring

end ProductIdentitiesForHeatConductionWith
